import Mathlib

/-!
# Vacancy flux from an oxide-lined spherical void in a metal

A gas-free spherical void of radius r in a metal is covered by a thin oxide lining and shrinks by emitting vacancies. Vacancy diffusion is isotropic and quasi-steady, with diffusivity D and no sources or sinks in the metal. Densities count vacancies per volume: Cs is the flat-surface equilibrium density, maintained far from the void; Ce is the density in equilibrium with the curved void surface; Cm is the density in the metal beside the lining. At distance q from the void centre, the density is taken as C(q) = Cs + (Cm − Cs)·r/q. Fluxes are positive outward. By Fick's law the diffusion flux density is −D·dC/dq. The lining is assumed to pass the flux density k1·(Ce − Cm), where k1 is its transfer coefficient; D/k1 is a length. All these quantities are positive.
-/

open Real

namespace VacancyFluxFromAnOxideLined

/-- For the profile C(q) = Cs + (Cm − Cs)·r/q, the total outward vacancy current −4πq²·D·dC/dq through a sphere of radius q equals 4πr·D·(Cm − Cs), independent of q. -/
theorem diffusion_current_independent_of_distance (r q D Cs Cm : ℝ) (hr : 0 < r) (hq : 0 < q) (hD : 0 < D) (hCs : 0 < Cs) (hCm : 0 < Cm) :
    (-4) * π * q ^ 2 * D * deriv (fun q ↦ Cs + (Cm - Cs) * r / q) q = 4 * π * r * D * (Cm - Cs) := by
  have hder : HasDerivAt (fun q ↦ Cs + (Cm - Cs) * r / q) _ q :=
    ((hasDerivAt_const _ ((Cm - Cs) * r)).fun_div (hasDerivAt_id' _) (by positivity)).const_add Cs
  rw [hder.deriv]
  field_simp
  ring

/-- With Cm = (r·Ce + (D/k1)·Cs)/(r + D/k1), the flux density k1·(Ce − Cm) through the lining equals the diffusion flux density D·(Cm − Cs)/r into the metal at the void surface. -/
theorem surface_density_balances_lining_and_diffusion_flux (r D Cs Ce k1 : ℝ) (hr : 0 < r) (hD : 0 < D) (hCs : 0 < Cs) (hCe : 0 < Ce) (hk1 : 0 < k1) :
    k1 * (Ce - (r * Ce + D * Cs / k1) / (r + D / k1)) = D * ((r * Ce + D * Cs / k1) / (r + D / k1) - Cs) / r := by
  field_simp
  ring

/-- With Cm = (r·Ce + (D/k1)·Cs)/(r + D/k1), the flux density k1·(Ce − Cm) through the lining equals D·(Ce − Cs)/(r + D/k1). -/
theorem lining_flux_at_balanced_surface_density (r D Cs Ce k1 : ℝ) (hr : 0 < r) (hD : 0 < D) (hCs : 0 < Cs) (hCe : 0 < Ce) (hk1 : 0 < k1) :
    k1 * (Ce - (r * Ce + D * Cs / k1) / (r + D / k1)) = D * (Ce - Cs) / (r + D / k1) := by
  field_simp
  ring

end VacancyFluxFromAnOxideLined
